import Mathlib

/-!
# Interdiffusion under back stress in a binary solder: diffusion coefficients, volume flux and thermal segregation

A solder layer of species A and B, of equal atomic volume Ω, lies between rigid, impermeable contacts. Each flux is proportional to the force on its species, including back stress. x is the atomic fraction of B, dA and dB are the diffusivities, Dbs = (1−x)·dA + x·dB is their mean, and Dfs = (1−x)·dB + x·dA is the stress-free Darken coefficient.

For an ideal solution linearized about temperature T₀, u and s are the deviations of composition and of Ωσ/(kT₀), with σ the hydrostatic tension; primes denote spatial derivatives. bb = KΩ/(kT₀) is the dimensionless stiffness, K being compressive stress per added volume fraction. lam is a relaxation mode's diffusion coefficient.

In the steady state under a temperature gradient alone, Xs is B's fraction, Tv the local temperature, kt Boltzmann's constant k, qA and qB the heats of transport, and p an integration constant.
-/

open Real

namespace InterdiffusionUnderBackStressInA

/-- The Darken coefficient times the mean diffusivity exceeds the product dA·dB by x(1−x)(dB−dA)². -/
theorem darken_times_mean_diffusivity_sub_product (x dA dB Dbs Dfs : ℝ) (hx : 0 < x) (hdA : 0 < dA) (hdB : 0 < dB)
    (eDbs : Dbs = (1 - x) * dA + x * dB) (eDfs : Dfs = (1 - x) * dB + x * dA) :
    Dfs * Dbs - dA * dB = x * (1 - x) * (dB - dA) ^ 2 := by
  subst eDfs eDbs
  ring

/-- With the ratio s′/u′ = bb·(dB−dA)/(bb·Dbs − lam) of a relaxation mode, whose denominator is assumed nonzero, the volume flux dA·(u′ + (1−x)s′) + dB·(−u′ + x·s′) per unit u′ equals lam·(dB−dA)/(bb·Dbs − lam). -/
theorem mode_volume_flux_per_composition_gradient (x dA dB bb lam Dbs : ℝ) (hx : 0 < x) (hdA : 0 < dA) (hdB : 0 < dB) (hbb : 0 < bb)
    (hlam : 0 < lam) (hne : bb * Dbs - lam ≠ 0) (eDbs : Dbs = (1 - x) * dA + x * dB) :
    dA * (1 + (1 - x) * (bb * (dB - dA) / (bb * Dbs - lam))) + dB * ((-1) + x * (bb * (dB - dA) / (bb * Dbs - lam))) = lam * (dB - dA) / (bb * Dbs - lam) := by
  subst eDbs
  grind

/-- The Darken coefficient and the mean diffusivity add up to the sum of the two diffusivities. -/
theorem darken_add_mean_diffusivity_eq_sum (x dA dB Dbs Dfs : ℝ) (hx : 0 < x) (hdA : 0 < dA) (hdB : 0 < dB)
    (eDbs : Dbs = (1 - x) * dA + x * dB) (eDfs : Dfs = (1 - x) * dB + x * dA) :
    Dfs + Dbs = dA + dB := by
  subst eDfs eDbs
  ring

/-- The expression (Dfs + Dbs)/(bb·Dbs − Dfs), used to bound the ratio of volume flux to segregation flux in a slow mode, equals (r + 1/bb)/(1 − r) with r = Dfs/(bb·Dbs), provided the denominators are nonzero. -/
theorem flux_ratio_bound_in_dimensionless_form (x dA dB bb Dbs Dfs : ℝ) (hx : 0 < x) (hdA : 0 < dA) (hdB : 0 < dB) (hbb : 0 < bb)
    (hne : bb * Dbs - Dfs ≠ 0) (hne1 : 1 - Dfs / (bb * Dbs) ≠ 0) (hne2 : bb * Dbs ≠ 0)
    (eDbs : Dbs = (1 - x) * dA + x * dB) (eDfs : Dfs = (1 - x) * dB + x * dA) :
    (Dfs + Dbs) / (bb * Dbs - Dfs) = (Dfs / (bb * Dbs) + 1 / bb) / (1 - Dfs / (bb * Dbs)) := by
  subst eDfs eDbs
  grind

/-- The steady composition Xs = 1/(1 + exp(−(p + (qB−qA)/(kt·Tv)))) has the derivative −Xs(1−Xs)(qB−qA)/(kt·Tv²) with respect to the temperature Tv, at constant p, qA and qB. -/
theorem steady_composition_temperature_derivative (kt Tv qA qB p Xs : ℝ) (hkt : 0 < kt) (hTv : 0 < Tv)
    (eXs : Xs = 1 / (1 + exp (-(p + (qB - qA) / (kt * Tv))))) :
    deriv (fun Tv ↦ 1 / (1 + exp (-(p + (qB - qA) / (kt * Tv))))) Tv = (-Xs) * (1 - Xs) * (qB - qA) / (kt * Tv ^ 2) := by
  subst eXs
  have hder : HasDerivAt (fun Tv ↦ 1 / (1 + exp (-(p + (qB - qA) / (kt * Tv))))) _ Tv :=
    (hasDerivAt_const _ 1).fun_div ((((hasDerivAt_const _ (qB - qA)).fun_div ((hasDerivAt_id' _).const_mul kt) (by positivity)).const_add p).fun_neg.exp.const_add 1) (by positivity)
  rw [hder.deriv]
  field_simp
  ring

end InterdiffusionUnderBackStressInA
